import Mathlib

/-!
# Two-photon and magnetic-dipole decay of the hydrogenic 2s state: algebraic steps

A hydrogenic 2s state decays to 1s, releasing (3/8)Z² hartree.

In nonrelativistic two-photon electric-dipole decay, y is one photon's energy fraction. S2p is the 2p term of the second-order radial sum (units: Z² hartree, a₀/Z); its numerator num2p is the product of the 1s–2p and 2p–2s radial dipole integrals. The full sum uses Green-function matrix elements at energy −kap²/2, expanded in Sturmian series; for 1/2 < kap < 1, qrat is the limiting magnitude of the ratio of successive terms.

For magnetic-dipole decay, the radial s₁/₂ Dirac equations are premises (ħ=m=c=1). Here rho is the unscaled radius and Vp the potential energy; P1, P2 are the large and Q1, Q2 the small radial components of 1s, 2s; En1, En2 their energies without rest energy; dP1, dP2, dQ1, dQ2 the components' derivatives with respect to rho.
-/

open Real

namespace TwoPhotonAndMagneticDipoleDecay

/-- For y > 0 and y ≠ 1, the 2p numerator −2⁷√2/3³ times the sum of the reciprocals of the energy denominators 3y/8 and 3(1 − y)/8 of the two photon orderings equals −2¹⁰√2/(3⁴y(1 − y)). -/
theorem two_p_term_closed_form (y S2p num2p : ℝ) (hy : 0 < y) (hne : 3 ^ 4 * y * (1 - y) ≠ 0)
    (hne1 : 3 * (1 - y) / 8 ≠ 0) (eS2p : S2p = (-2 ^ 10) * √2 / (3 ^ 4 * y * (1 - y)))
    (enum2p : num2p = (-2 ^ 7) * √2 / 3 ^ 3) :
    num2p * (1 / (3 * y / 8) + 1 / (3 * (1 - y) / 8)) = S2p := by
  subst enum2p eS2p
  grind

/-- For kap > 0, the expression (1 − kap)(kap − 1/2)/((1 + kap)(kap + 1/2)) equals (3 − t)/(3 + t), where t = 2·kap + 1/kap. -/
theorem sturmian_limiting_ratio_magnitude_rewritten (kap qrat : ℝ) (hkap : 0 < kap)
    (eqrat : qrat = (1 - kap) * (kap - 1 / 2) / ((1 + kap) * (kap + 1 / 2))) :
    qrat = (3 - (2 * kap + 1 / kap)) / (3 + (2 * kap + 1 / kap)) := by
  subst eqrat
  field_simp
  ring

/-- Given the radial Dirac equations for both states, the product-rule expression for the radial derivative of P1·Q2 − Q1·P2 equals −(En2 − En1) times the overlap density P1·P2 + Q1·Q2. -/
theorem dirac_antisymmetric_cross_product_derivative (rho P1 Q1 P2 Q2 Vp En1 En2 dP1 dP2 dQ1 dQ2 : ℝ) (hrho : 0 < rho)
    (edP1 : dP1 = P1 / rho + (2 + En1 - Vp) * Q1)
    (edP2 : dP2 = P2 / rho + (2 + En2 - Vp) * Q2)
    (edQ1 : dQ1 = (-Q1) / rho - (En1 - Vp) * P1) (edQ2 : dQ2 = (-Q2) / rho - (En2 - Vp) * P2) :
    dP1 * Q2 + P1 * dQ2 - dQ1 * P2 - Q1 * dP2 = (-(En2 - En1)) * (P1 * P2 + Q1 * Q2) := by
  subst edQ2 edQ1 edP2 edP1
  ring

/-- Given the radial Dirac equations for both states, the product-rule expression for the radial derivative of the overlap density P1·P2 + Q1·Q2 equals 2(P1·P2 − Q1·Q2)/rho + 2(P1·Q2 + Q1·P2) + (En2 − En1)(P1·Q2 − Q1·P2). -/
theorem dirac_overlap_density_derivative (rho P1 Q1 P2 Q2 Vp En1 En2 dP1 dP2 dQ1 dQ2 : ℝ) (hrho : 0 < rho)
    (edP1 : dP1 = P1 / rho + (2 + En1 - Vp) * Q1)
    (edP2 : dP2 = P2 / rho + (2 + En2 - Vp) * Q2)
    (edQ1 : dQ1 = (-Q1) / rho - (En1 - Vp) * P1) (edQ2 : dQ2 = (-Q2) / rho - (En2 - Vp) * P2) :
    dP1 * P2 + P1 * dP2 + dQ1 * Q2 + Q1 * dQ2 = 2 * (P1 * P2 - Q1 * Q2) / rho + 2 * (P1 * Q2 + Q1 * P2) + (En2 - En1) * (P1 * Q2 - Q1 * P2) := by
  subst edQ2 edQ1 edP2 edP1
  ring

end TwoPhotonAndMagneticDipoleDecay
